import Mathlib

/-!
# Exchange-correlation field and dielectric response of an insulator

A cubic insulator with clamped ions responds linearly to a weak static macroscopic field ℰ with polarisation P (Gaussian units). Its Kohn–Sham electrons feel the field ℰ + γP.

In the continuity example, n0 + a·t·cos(2πx/L) is the number density at position x and time t, L the cell length, a the growth rate of the density amplitude, and j0 the cell average of the number current density.

In the response theorems, q is the wave number, ee the elementary charge, gs the coefficient γ, cf the susceptibility P/ℰ, Pis the Kohn–Sham density response to the macroscopic potential energy, and fx the macroscopic exchange-correlation kernel. The symbol cs is the Kohn–Sham susceptibility P/(ℰ + γP) in the theorem with the kernel, but P/ℰ in the one on screening. The dielectric constants are u (Kohn–Sham) and w (actual).
-/

open Real

namespace ExchangeCorrelationFieldAndDielectricResponse

/-- The oscillating density and its current satisfy the one-dimensional continuity equation for every positive uniform current j0. -/
theorem continuity_for_any_uniform_current (x t L n0 a j0 : ℝ) (hx : 0 < x) (ht : 0 < t) (hL : 0 < L) (hn0 : 0 < n0) (ha : 0 < a)
    (hj0 : 0 < j0) :
    deriv (fun t ↦ n0 + a * t * cos (2 * π * x / L)) t + deriv (fun x ↦ j0 - a * L / (2 * π) * sin (2 * π * x / L)) x = 0 := by
  have hder1 : HasDerivAt (fun t ↦ n0 + a * t * cos (2 * π * x / L)) _ t :=
    (((hasDerivAt_id' _).const_mul a).mul_const (cos (2 * π * x / L))).const_add n0
  have hder2 : HasDerivAt (fun x ↦ j0 - a * L / (2 * π) * sin (2 * π * x / L)) _ x :=
    ((((hasDerivAt_id' _).const_mul (2 * π)).div_const L).sin.const_mul (a * L / (2 * π))).const_sub j0
  rw [hder1.deriv, hder2.deriv]
  field_simp
  ring

/-- For a longitudinal perturbation with P/ℰ_ext = 1/(1/χ + 4π), subtracting the depolarisation field 4πP from the external field ℰ_ext leaves the fraction 1/(1 + 4πχ) of it. -/
theorem screened_fraction_of_external_field (cs : ℝ) (hcs : 0 < cs) :
    1 - 4 * π / (1 / cs + 4 * π) = 1 / (1 + 4 * π * cs) := by
  field_simp
  ring

/-- If the inverse susceptibility is the inverse Kohn–Sham susceptibility minus γ, the density response −q²χ/e² equals Π_s/(1 − f_xc Π_s), where Π_s is the Kohn–Sham response and f_xc = −γe²/q² the kernel. -/
theorem density_response_from_kohn_sham_response_and_kernel (q ee gs cs Pis cf fx : ℝ) (hq : 0 < q) (hee : 0 < ee) (hgs : 0 < gs) (hcs : 0 < cs)
    (hne : 1 / cs - gs ≠ 0) (hne1 : 1 - fx * Pis ≠ 0) (ePis : Pis = (-q ^ 2) * cs / ee ^ 2)
    (ecf : cf = 1 / (1 / cs - gs)) (efx : fx = (-gs) * ee ^ 2 / q ^ 2) :
    (-q ^ 2) * cf / ee ^ 2 = Pis / (1 - fx * Pis) := by
  subst efx ecf ePis
  field_simp

/-- The coefficient γ, written as 4π times the difference of 1/(ε_KS − 1) and 1/(ε − 1), equals 4π(ε − ε_KS)/((ε_KS − 1)(ε − 1)). -/
theorem xc_coefficient_over_common_denominator (u w : ℝ) (hu : 0 < u) (hw : 0 < w) (hne : u - 1 ≠ 0) (hne1 : w - 1 ≠ 0)
    (hne2 : (u - 1) * (w - 1) ≠ 0) :
    4 * π * (1 / (u - 1) - 1 / (w - 1)) = 4 * π * (w - u) / ((u - 1) * (w - 1)) := by
  field_simp
  ring

end ExchangeCorrelationFieldAndDielectricResponse
